import Mathlib

/-!
# Indium droplets on an InGaAs film under As₂: derivatives of Gibbs energies and activities

An InGaAs film under ideal As₂ gas at pressure p can decompose into metal droplets and As₂. The film is a homogeneous, stress-free regular solution of nA moles of InAs and nB moles of GaAs, with InAs fraction x = nA/(nA+nB) and interaction parameter Ω; u = Ω/RT > 0. Its Gibbs energy of mixing over RT is nA·log(x) + nB·log(1−x) + u·nA·nB/(nA+nB).

The dissociation pressures of pure InAs and GaAs over their liquid metals are p₀ and p₀B. The variable z counts moles of InAs converted into pure liquid indium and As₂.

In the theorem containing z, rA is p₀. In the theorem containing rB, rA = √(p₀/p) and rB = √(p₀B/p), and the indium and gallium activities relative to the pure liquids are λA = rA·x·exp(u(1−x)²) and λB = rB·(1−x)·exp(ux²).
-/

open Real

namespace IndiumDropletsOnAnIngaasFilm

/-- When z moles of InAs leave the film as pure liquid indium and As₂, the Gibbs energy over RT is, up to a constant, the mixing term of the remaining film plus (z/2)·log(p/rA), where rA = p₀. Its derivative with respect to z at z = 0 is ½·log(p/rA) − log(x) − u(1−x)². -/
theorem gibbs_energy_slope_for_forming_pure_indium (u nA nB p rA : ℝ) (hu : 0 < u) (hnA : 0 < nA) (hnB : 0 < nB) (hp : 0 < p) (hrA : 0 < rA)
    (hne : nA + nB - 0 ≠ 0) :
    deriv (fun z ↦ (nA - z) * log ((nA - z) / (nA + nB - z)) + nB * log (nB / (nA + nB - z)) + u * (nA - z) * nB / (nA + nB - z) + z * log (p / rA) / 2) 0 = log (p / rA) / 2 - log (nA / (nA + nB)) - u * (nB / (nA + nB)) ^ 2 := by
  have hder : HasDerivAt (fun z ↦ (nA - z) * log ((nA - z) / (nA + nB - z)) + nB * log (nB / (nA + nB - z)) + u * (nA - z) * nB / (nA + nB - z) + z * log (p / rA) / 2) _ 0 :=
    (((((hasDerivAt_id' _).const_sub nA).fun_mul ((((hasDerivAt_id' _).const_sub nA).fun_div ((hasDerivAt_id' _).const_sub (nA + nB)) (by positivity)).log (by positivity))).fun_add ((((hasDerivAt_const _ nB).fun_div ((hasDerivAt_id' _).const_sub (nA + nB)) (by positivity)).log (by positivity)).const_mul nB)).fun_add (((((hasDerivAt_id' _).const_sub nA).const_mul u).mul_const nB).fun_div ((hasDerivAt_id' _).const_sub (nA + nB)) (by positivity))).fun_add (((hasDerivAt_id' _).mul_const (log (p / rA))).div_const 2)
  rw [hder.deriv]
  grind

/-- The derivative of the Gibbs energy of mixing over RT with respect to nB at fixed nA, which is the logarithm of the GaAs activity, equals log(1−x) + ux², where x = nA/(nA+nB). -/
theorem log_gaas_activity_from_mixing_energy (u nA nB : ℝ) (hu : 0 < u) (hnA : 0 < nA) (hnB : 0 < nB) :
    deriv (fun nB ↦ nA * log (nA / (nA + nB)) + nB * log (nB / (nA + nB)) + u * nA * nB / (nA + nB)) nB = log (nB / (nA + nB)) + u * (nA / (nA + nB)) ^ 2 := by
  have hder : HasDerivAt (fun nB ↦ nA * log (nA / (nA + nB)) + nB * log (nB / (nA + nB)) + u * nA * nB / (nA + nB)) _ nB :=
    (((((hasDerivAt_const _ nA).fun_div ((hasDerivAt_id' _).const_add nA) (by positivity)).log (by positivity)).const_mul nA).fun_add ((hasDerivAt_id' _).fun_mul (((hasDerivAt_id' _).fun_div ((hasDerivAt_id' _).const_add nA) (by positivity)).log (by positivity)))).fun_add (((hasDerivAt_id' _).const_mul (u * nA)).fun_div ((hasDerivAt_id' _).const_add nA) (by positivity))
  rw [hder.deriv]
  field_simp
  ring

/-- The derivative of the InAs activity x·exp(u(1−x)²) with respect to the InAs fraction x is (1 − 2ux(1−x))·exp(u(1−x)²). -/
theorem slope_of_inas_activity (x u : ℝ) (hx : 0 < x) (hu : 0 < u) :
    deriv (fun x ↦ x * exp (u * (1 - x) ^ 2)) x = (1 - 2 * u * x * (1 - x)) * exp (u * (1 - x) ^ 2) := by
  have hder : HasDerivAt (fun x ↦ x * exp (u * (1 - x) ^ 2)) _ x :=
    (hasDerivAt_id' _).fun_mul ((((hasDerivAt_id' _).const_sub 1).fun_pow 2).const_mul u).exp
  rw [hder.deriv]
  ring

/-- At fixed rA = √(p₀/p) and rB = √(p₀B/p), the derivative of the sum λA + λB of the indium and gallium activities with respect to x is the product of 1 − 2ux(1−x) and rA·exp(u(1−x)²) − rB·exp(ux²). -/
theorem slope_of_sum_of_metal_activities (x u rA rB : ℝ) (hx : 0 < x) (hu : 0 < u) (hrA : 0 < rA) (hrB : 0 < rB) :
    deriv (fun x ↦ rA * x * exp (u * (1 - x) ^ 2) + rB * (1 - x) * exp (u * x ^ 2)) x = (1 - 2 * u * x * (1 - x)) * (rA * exp (u * (1 - x) ^ 2) - rB * exp (u * x ^ 2)) := by
  have hder : HasDerivAt (fun x ↦ rA * x * exp (u * (1 - x) ^ 2) + rB * (1 - x) * exp (u * x ^ 2)) _ x :=
    (((hasDerivAt_id' _).const_mul rA).fun_mul ((((hasDerivAt_id' _).const_sub 1).fun_pow 2).const_mul u).exp).fun_add ((((hasDerivAt_id' _).const_sub 1).const_mul rB).fun_mul (((hasDerivAt_id' _).fun_pow 2).const_mul u).exp)
  rw [hder.deriv]
  ring

end IndiumDropletsOnAnIngaasFilm
